import Mathlib

/-!
# Effective hopping in the lower Hubbard band at infinite U

Consider the Hubbard model at U = ∞ with nearest-neighbour hopping t, in a stationary state with lattice and spin-rotation symmetry. The hole density is p, the electron density n = 1 − p, and the lower band's weight per spin w = (1 + p)/2. For neighbouring sites i, j, corr is the spin correlation ⟨Sᵢ·Sⱼ⟩ and hh the probability that both are empty, so ⟨nᵢnⱼ⟩ = 1 − 2p + hh.

Roth's projection gives the effective hopping, taken here as a premise:
t_eff/t = (p + ⟨nᵢnⱼ⟩/4 + corr)/w = (2p + ⟨Π⟩)/(1 + p),
where Π = 2Sᵢ·Sⱼ + nᵢnⱼ/2 exchanges the spins. For uncorrelated charges, ⟨nᵢnⱼ⟩ = n² and corr = n²s, with s the mean spin correlation on a bond with both ends occupied. In the one-pole approximation, the filled fraction of the Brillouin zone is (n/2)/w. The theorems are algebraic rearrangements of these expressions.
-/

open Real

namespace EffectiveHoppingInTheLowerHubbard

/-- For p > 0 and hh > 0, the ratio t_eff/t equals the half-filling expression 1/2 + 2⟨Sᵢ·Sⱼ⟩ plus the remainder [p(1/2 − 2⟨Sᵢ·Sⱼ⟩) + hh/2]/(1 + p). -/
theorem hopping_ratio_eq_half_filling_form_add_remainder (p hh corr : ℝ) (hp : 0 < p) (hhh : 0 < hh) :
    (p + (1 - 2 * p + hh) / 4 + corr) / ((1 + p) / 2) = 1 / 2 + 2 * corr + (p * (1 / 2 - 2 * corr) + hh / 2) / (1 + p) := by
  field_simp
  ring

/-- For p > 0, the empty fraction of the Brillouin zone in the one-pole approximation, 1 − (n/2)/w, equals 2p/(1 + p). -/
theorem one_pole_empty_zone_fraction (p : ℝ) (hp : 0 < p) :
    1 - (1 - p) / 2 / ((1 + p) / 2) = 2 * p / (1 + p) := by
  field_simp
  ring

/-- For p > 0 and uncorrelated charges, where ⟨Π⟩ = n²(2s + 1/2), the ratio t_eff/t = (2p + ⟨Π⟩)/(1 + p) equals w[1 + s(n/w)²]. -/
theorem hopping_ratio_for_uncorrelated_charges (p s : ℝ) (hp : 0 < p) :
    (2 * p + (1 - p) ^ 2 * (2 * s + 1 / 2)) / (1 + p) = (1 + p) / 2 * (1 + s * ((1 - p) / ((1 + p) / 2)) ^ 2) := by
  field_simp
  ring

/-- For p > 0, uncorrelated charges and the Néel value s = −1/4, the ratio t_eff/t = w[1 − (n/w)²/4] equals 2p/(1 + p). -/
theorem hopping_ratio_at_neel_correlation (p : ℝ) (hp : 0 < p) :
    (1 + p) / 2 * (1 - ((1 - p) / ((1 + p) / 2)) ^ 2 / 4) = 2 * p / (1 + p) := by
  field_simp
  ring

end EffectiveHoppingInTheLowerHubbard
